import Mathlib

/-!
# Arsenic dose of a trapping layer at a moving oxide interface

Arsenic-doped silicon is oxidised, and a trapping layer of constant width ds moves with the interface. The oxide thickness grown since the start is x, and bs is the ratio of consumed silicon thickness to grown oxide thickness. Arsenic does not diffuse in the silicon, which has the uniform arsenic concentration Cs. The concentration in the layer is uniform, and its ratio to the concentration in the oxide just being formed is the constant ms. The layer is empty at the start and loses arsenic only to new oxide, where the arsenic stays immobile. Nsym is the arsenic dose of the layer (atoms per interface area) at oxide thickness x, given by Nsym = bs·Cs·ms·ds·(1 − exp(−x/(ms·ds))).
-/

open Real

namespace ArsenicDoseOfATrappingLayer

/-- The derivative of the given layer dose with respect to oxide thickness is bs·Cs − Nsym/(ms·ds). This is the arsenic supplied by the consumed silicon minus the arsenic built into new oxide, both per interface area and per unit of grown oxide thickness. -/
theorem layer_dose_satisfies_arsenic_balance (bs Cs ms ds x Nsym : ℝ) (hbs : 0 < bs) (hCs : 0 < Cs) (hms : 0 < ms) (hds : 0 < ds)
    (hx : 0 < x) (eNsym : Nsym = bs * Cs * ms * ds * (1 - exp ((-x) / (ms * ds)))) :
    deriv (fun x ↦ bs * Cs * ms * ds * (1 - exp ((-x) / (ms * ds)))) x = bs * Cs - Nsym / (ms * ds) := by
  subst eNsym
  have hder : HasDerivAt (fun x ↦ bs * Cs * ms * ds * (1 - exp ((-x) / (ms * ds)))) _ x :=
    (((hasDerivAt_id' _).fun_neg.div_const (ms * ds)).exp.const_sub 1).const_mul (bs * Cs * ms * ds)
  rw [hder.deriv]
  field_simp
  ring

/-- The formula for the layer dose gives zero at zero grown oxide thickness, as required for a layer that is empty at the start. -/
theorem layer_dose_zero_at_zero_oxide_thickness (bs Cs ms ds : ℝ) (hbs : 0 < bs) (hCs : 0 < Cs) (hms : 0 < ms) (hds : 0 < ds) :
    bs * Cs * ms * ds * (1 - exp ((-0) / (ms * ds))) = 0 := by
  norm_num

end ArsenicDoseOfATrappingLayer
